import Mathlib

/-!
# Energy of voids and vacancies in a metal with a curvature correction

A spherical void of radius Rv lies in a metal modelled as stabilized jellium. Its surface energy per area is taken as s(1 + l·H), where s is the value for a flat surface, H is the mean curvature (positive where the metal is convex), and l is the void radius at which the surface and curvature terms cancel. A vacancy is treated as a void of one atom's volume, with radius r₀. Its energy is a − b, with surface term a = 4πr₀²s and curvature term b = 4πr₀·s·l. Vacancies that merge add their volumes, and m is the cube root of their number. In the last theorem, a is instead the cohesive energy per atom, taken as the sum of the surface and curvature terms of a drop of radius r₀, and w = 4πr₀².
-/

open Real

namespace EnergyOfVoidsAndVacanciesIn

/-- Minus the derivative of the void's area with respect to its radius Rv, divided by twice the area, is −1/Rv. This is the mean curvature of the metal surface around the void. -/
theorem void_mean_curvature (Rv : ℝ) (hRv : 0 < Rv) :
    (-deriv (fun Rv ↦ 4 * π * Rv ^ 2) Rv) / (2 * 4 * π * Rv ^ 2) = (-1) / Rv := by
  have hder : HasDerivAt (fun Rv ↦ 4 * π * Rv ^ 2) _ Rv :=
    ((hasDerivAt_id' _).fun_pow 2).const_mul (4 * π)
  rw [hder.deriv]
  field_simp
  ring

/-- The void energy, surface term minus curvature term, equals 4πsl²·u(u − 1), where u = Rv/l. -/
theorem void_energy_in_reduced_radius (Rv s l : ℝ) (hRv : 0 < Rv) (hs : 0 < s) (hl : 0 < l) :
    4 * π * Rv ^ 2 * s - 2 * π * Rv * (2 * s * l) = 4 * π * s * l ^ 2 * (Rv / l) * (Rv / l - 1) := by
  field_simp
  ring

/-- The derivative of the void energy with respect to the radius is zero at radius l/2. -/
theorem void_energy_stationary_at_half_l (s l : ℝ) (hs : 0 < s) (hl : 0 < l) :
    deriv (fun Rv ↦ 4 * π * s * Rv * (Rv - l)) (l / 2) = 0 := by
  have hder : HasDerivAt (fun Rv ↦ 4 * π * s * Rv * (Rv - l)) _ (l / 2) :=
    ((hasDerivAt_id' _).const_mul (4 * π * s)).fun_mul ((hasDerivAt_id' _).sub_const l)
  rw [hder.deriv]
  ring

/-- At radius l/2 the void energy is −πsl². -/
theorem void_energy_at_half_l (s l : ℝ) (hs : 0 < s) (hl : 0 < l) :
    4 * π * s * (l / 2) * (l / 2 - l) = (-π) * s * l ^ 2 := by
  ring

/-- The energy of m³ separate vacancies minus that of one void with their total volume equals a·m(m − 1)[m − x(m + 1)], where x = b/a. -/
theorem vacancy_cluster_binding_energy_factored (a b m : ℝ) (ha : 0 < a) (hb : 0 < b) (hm : 0 < m) :
    m ^ 3 * (a - b) - (a * m ^ 2 - b * m) = a * m * (m - 1) * (m - b / a * (m + 1)) := by
  field_simp
  ring

/-- At fixed cohesive energy a and area w, the logarithmic derivative of the vacancy energy 2ws − a with respect to s, s·(dE/ds)/E, is 2/(1 − x), provided the vacancy energy is not zero and x ≠ 1. Here x = a/(ws) − 1 is the ratio of the curvature term to the surface term. -/
theorem vacancy_energy_sensitivity_to_surface_energy (s a w : ℝ) (hs : 0 < s) (ha : 0 < a) (hw : 0 < w) (hne : 2 * w * s - a ≠ 0)
    (hne1 : 1 - (a / (w * s) - 1) ≠ 0) :
    s * deriv (fun s ↦ 2 * w * s - a) s / (2 * w * s - a) = 2 / (1 - (a / (w * s) - 1)) := by
  have hder : HasDerivAt (fun s ↦ 2 * w * s - a) _ s :=
    ((hasDerivAt_id' _).const_mul (2 * w)).sub_const a
  rw [hder.deriv]
  field_simp
  ring

end EnergyOfVoidsAndVacanciesIn
